import Mathlib

/-!
# Edge correction for accidental adjacent upsets in a square memory array

A memory array has N cells, each flipped independently with the same probability. Given n flipped cells, the mean number of accidentally adjacent flipped pairs is n(n−1)k̄/[2(N−1)], where k̄ is the mean number of neighbours per cell. This formula is taken as given here.

The array is square, and Ls is the number of cells along one side, so N = Ls². Cells are adjacent if they share a side or a corner. In a periodically closed array with Ls ≥ 3, every cell has 8 neighbours. In an open array with Ls ≥ 2, the 4 corner cells have 3 neighbours each, the 4(Ls−2) other edge cells have 5, and the (Ls−2)² interior cells have 8. The theorems are algebraic identities in which Ls is treated as a positive real number.
-/

open Real

namespace EdgeCorrectionForAccidentalAdjacentUpsets

/-- The neighbour counts of the corner, edge and interior cells of the open array, summed and divided by the number of cells Ls², give k̄ = 8(1 − 1/Ls)(1 − 1/(2Ls)). -/
theorem open_array_mean_neighbour_count (Ls : ℝ) (hLs : 0 < Ls) :
    (4 * 3 + 4 * (Ls - 2) * 5 + 8 * (Ls - 2) ^ 2) / Ls ^ 2 = 8 * (1 - 1 / Ls) * (1 - 1 / (2 * Ls)) := by
  field_simp
  ring

/-- The fraction 1 − k̄/8 = 1 − (1 − 1/Ls)(1 − 1/(2Ls)), by which the mean neighbour count of the open array falls short of the periodic value 8, equals 3/(2Ls) − 1/(2Ls²). -/
theorem fractional_reduction_of_mean_neighbour_count (Ls : ℝ) (hLs : 0 < Ls) :
    1 - (1 - 1 / Ls) * (1 - 1 / (2 * Ls)) = 3 / (2 * Ls) - 1 / (2 * Ls ^ 2) := by
  ring

end EdgeCorrectionForAccidentalAdjacentUpsets
